import Mathlib

/-!
# Fastest cristobalite growth with a temperature-dependent melting enthalpy

A flat cristobalite front grows into undercooled silica, fastest at the temperature T*. Tₘ is the melting temperature, k the Boltzmann constant, Q the activation energy for one SiO₂ unit to join the crystal, and H the melting enthalpy per unit at Tₘ. The heat capacity of melt minus crystal, c per unit, is constant, so the melting enthalpy varies linearly with temperature. Its effect on T* is taken to first order in c, for H ≪ Q.

In the first theorem, tau = kTₘ/Q. In the second, a = Q/(kTₘ), b = H/(kTₘ) and cc = c/k > 0, and the factor z scales the heat capacity difference to z·c, with z = 0 for constant enthalpy. There the undercooling is also small, and the varying enthalpy is modelled as an addition z·c·kTₘ²/(2H) to Q, which gives Tₘ/T* − 1 = 1/(a + z·cc/(2b)).
-/

open Real

namespace FastestCristobaliteGrowthWithATemperature

/-- The accumulated-enthalpy term τ − ln(1 + τ) minus the local-enthalpy term τ(1 − 1/(1 + τ)) equals τ/(1 + τ) − ln(1 + τ). -/
theorem accumulated_minus_local_enthalpy_term (tau : ℝ) (htau : 0 < tau) :
    tau - log (1 + tau) - tau * (1 - 1 / (1 + tau)) = tau / (1 + tau) - log (1 + tau) := by
  ring

/-- The derivative of the offset Tₘ/T* − 1 = 1/(a + z·cc/(2b)) with respect to z, taken at z = 0, is −cc/(2ba²). -/
theorem deriv_inverse_temperature_offset_at_constant_enthalpy (a b cc : ℝ) (ha : 0 < a) (hb : 0 < b) (hcc : 0 < cc) (hne : a + 0 * cc / (2 * b) ≠ 0) :
    deriv (fun z ↦ 1 / (a + z * cc / (2 * b))) 0 = (-cc) / (2 * b * a ^ 2) := by
  have hder : HasDerivAt (fun z ↦ 1 / (a + z * cc / (2 * b))) _ 0 :=
    (hasDerivAt_const _ 1).fun_div ((((hasDerivAt_id' _).mul_const cc).div_const (2 * b)).const_add a) (by positivity)
  rw [hder.deriv]
  ring

end FastestCristobaliteGrowthWithATemperature
